import Mathlib

/-!
# Noise factor and available loss of a lossy transmission line

A passive, linear transmission line at uniform temperature T carries a narrowband signal. It is reflection-free between terminations equal to its real characteristic impedance. Thermal noise is in the Rayleigh–Jeans regime, and the noise factor refers to a source at T₀ = 290 K.

In the first theorem the source is matched and all attenuation is skin-effect conductor loss, with fixed current pattern and impedance. The resistivity is proportional to 1 + β(T − T₀). Here th = T/T₀, b = βT₀, and s is the natural logarithm of the line's power loss factor at T₀. The noise factor is 1 + (exp(s·√(1 + b(th − 1))) − 1)·th.

In the second theorem, el is the loss factor (available input power over available output power) for a matched source, and q is the magnitude of the source reflection coefficient. The available loss is then (el² − q²)/(el(1 − q²)).
-/

open Real

namespace NoiseFactorAndAvailableLossOf

/-- For a matched source and temperature-dependent resistivity, the derivative of the noise factor with respect to th = T/T₀, taken at T = T₀, is exp s − 1 + b·s·exp s/2. -/
theorem deriv_noise_factor_at_reference_temperature (s b : ℝ) (hs : 0 < s) (hb : 0 < b) :
    deriv (fun th ↦ 1 + (exp (s * √(1 + b * (th - 1))) - 1) * th) 1 = exp s - 1 + b * s * exp s / 2 := by
  have hder : HasDerivAt (fun th ↦ 1 + (exp (s * √(1 + b * (th - 1))) - 1) * th) _ 1 :=
    ((((((((hasDerivAt_id' _).sub_const 1).const_mul b).const_add 1).sqrt (by positivity)).const_mul s).exp.sub_const 1).fun_mul (hasDerivAt_id' _)).const_add 1
  rw [hder.deriv]
  simp
  ring

/-- The available loss with a mismatched source, minus 1, equals the matched value el − 1 multiplied by (1 + q²/el)/(1 − q²). -/
theorem mismatched_available_loss_sub_one (q el : ℝ) (hq : 0 < q) (hel : 0 < el) (hne : el * (1 - q ^ 2) ≠ 0)
    (hne1 : 1 - q ^ 2 ≠ 0) :
    (el ^ 2 - q ^ 2) / (el * (1 - q ^ 2)) - 1 = (el - 1) * (1 + q ^ 2 / el) / (1 - q ^ 2) := by
  field_simp
  ring

end NoiseFactorAndAvailableLossOf
